import Mathlib

/-!
# Vibrational energy loss per electron-ion pair in a molecular gas

Maxwellian electrons at temperature t, in energy units, ionize a gas of molecules at rest and excite their vibration from the ground state. The ionization cross-section is zero below the ionization energy a and proportional to 1 − a/ε at electron energies ε above it. Vibrational excitation occurs through a narrow resonance of fixed area, and each event costs the electron a fixed quantum. The resonance lies at the electron energy called r in the first theorem and u in the second. The vibrational energy loss per electron-ion pair is the quantum times the ratio of the vibrational to the ionization rate coefficient. As a function of t it is proportional to exp((a − r)/t)/t², and as a function of the resonance energy, at fixed t and a, to u·exp(−u/t).
-/

open Real

namespace VibrationalEnergyLossPerElectronIon

/-- The logarithmic slope of the vibrational loss per electron-ion pair with respect to the electron temperature is −2 − (a − r)/t. -/
theorem vibrational_loss_log_slope_in_temperature (t a r : ℝ) (ht : 0 < t) (ha : 0 < a) (hr : 0 < r) :
    t * deriv (fun t ↦ log (exp ((a - r) / t) / t ^ 2)) t = (-2) - (a - r) / t := by
  have hder : HasDerivAt (fun t ↦ log (exp ((a - r) / t) / t ^ 2)) _ t :=
    (((hasDerivAt_const _ (a - r)).fun_div (hasDerivAt_id' _) (by positivity)).exp.fun_div ((hasDerivAt_id' _).fun_pow 2) (by positivity)).log (by positivity)
  rw [hder.deriv]
  field_simp
  ring

/-- At fixed electron temperature, the factor u·exp(−u/t) of the vibrational loss has the derivative (1 − u/t)·exp(−u/t) with respect to the resonance energy u. -/
theorem vibrational_loss_factor_deriv_in_resonance_energy (u t : ℝ) (hu : 0 < u) (ht : 0 < t) :
    deriv (fun u ↦ u * exp ((-u) / t)) u = (1 - u / t) * exp ((-u) / t) := by
  have hder : HasDerivAt (fun u ↦ u * exp ((-u) / t)) _ u :=
    (hasDerivAt_id' _).fun_mul ((hasDerivAt_id' _).fun_neg.div_const t).exp
  rw [hder.deriv]
  ring

end VibrationalEnergyLossPerElectronIon
